import Mathlib

/-!
# Electronegativity equalisation in a neutral diatomic molecule

In electronegativity equalisation, a neutral diatomic molecule AB has charges q on A and −q on B, in units of e. An atom with charge q has energy χq+ηq²/2, and the pair adds −Jq². The electronegativities χ are xa, xb; the hardnesses η are ea, eb; Jx is the interaction kernel J. With Δ = xb−xa and D = ea+eb−2·Jx, the energy is stationary at q* = Δ/D, a minimum for D > 0. For point charges J = kk·w, where kk = e²/(4πε₀) and w is the inverse bond length. Ia, Ib are ionisation energies and Ya, Yb electron affinities (positive for bound anions), giving χ = (I+Y)/2 and η = I−Y. For separated atoms (J = 0), y is the charge on A, or the probability of A⁺B⁻ in a mixture with neutral atoms.
-/

open Real

namespace ElectronegativityEqualisationInANeutralDiatomic

/-- With electronegativity (Ia + Ya)/2 and hardness Ia − Ya, the energy of atom A at charge +1 equals its ionisation energy Ia. -/
theorem atomic_energy_at_plus_one_eq_ionisation_energy (Ia Ya : ℝ) (hIa : 0 < Ia) (hYa : 0 < Ya) :
    (Ia + Ya) / 2 * 1 + (Ia - Ya) * 1 ^ 2 / 2 = Ia := by
  ring

/-- With electronegativity (Ia + Ya)/2 and hardness Ia − Ya, the energy of atom A at charge −1 equals −Ya, the negative of its electron affinity. -/
theorem atomic_energy_at_minus_one_eq_neg_electron_affinity (Ia Ya : ℝ) (hIa : 0 < Ia) (hYa : 0 < Ya) :
    (Ia + Ya) / 2 * (-1) + (Ia - Ya) * (-1) ^ 2 / 2 = -Ya := by
  ring

/-- For D ≠ 0, the total energy of the molecule with charge q* = Δ/D on A and −q* on B is E* = −Δ²/(2D). -/
theorem energy_at_equalised_charge (xa xb ea eb Jx : ℝ) (hxa : 0 < xa) (hxb : 0 < xb) (hea : 0 < ea) (heb : 0 < eb)
    (hJx : 0 < Jx) (hne : ea + eb - 2 * Jx ≠ 0) (hne1 : 2 * (ea + eb - 2 * Jx) ≠ 0) :
    xa * ((xb - xa) / (ea + eb - 2 * Jx)) - xb * ((xb - xa) / (ea + eb - 2 * Jx)) + ea * ((xb - xa) / (ea + eb - 2 * Jx)) ^ 2 / 2 + eb * ((xb - xa) / (ea + eb - 2 * Jx)) ^ 2 / 2 - Jx * ((xb - xa) / (ea + eb - 2 * Jx)) ^ 2 = (-(xb - xa) ^ 2) / (2 * (ea + eb - 2 * Jx)) := by
  field_simp
  ring

/-- For D ≠ 0, the derivative of the charge q* = Δ/D with respect to the kernel Jx is 2q*/D. -/
theorem deriv_equalised_charge_wrt_kernel (xa xb ea eb Jx : ℝ) (hxa : 0 < xa) (hxb : 0 < xb) (hea : 0 < ea) (heb : 0 < eb)
    (hJx : 0 < Jx) (hne : ea + eb - 2 * Jx ≠ 0) :
    deriv (fun Jx ↦ (xb - xa) / (ea + eb - 2 * Jx)) Jx = 2 * ((xb - xa) / (ea + eb - 2 * Jx)) / (ea + eb - 2 * Jx) := by
  have hder : HasDerivAt (fun Jx ↦ (xb - xa) / (ea + eb - 2 * Jx)) _ Jx :=
    (hasDerivAt_const _ (xb - xa)).fun_div (((hasDerivAt_id' _).const_mul 2).const_sub (ea + eb)) hne
  rw [hder.deriv]
  field_simp
  ring

/-- For D ≠ 0, the derivative of the energy E* = −Δ²/(2D) with respect to the kernel Jx is −(q*)². -/
theorem deriv_equalised_energy_wrt_kernel (xa xb ea eb Jx : ℝ) (hxa : 0 < xa) (hxb : 0 < xb) (hea : 0 < ea) (heb : 0 < eb)
    (hJx : 0 < Jx) (hne : 2 * (ea + eb - 2 * Jx) ≠ 0) (hne1 : ea + eb - 2 * Jx ≠ 0) :
    deriv (fun Jx ↦ (-(xb - xa) ^ 2) / (2 * (ea + eb - 2 * Jx))) Jx = -((xb - xa) / (ea + eb - 2 * Jx)) ^ 2 := by
  have hder : HasDerivAt (fun Jx ↦ (-(xb - xa) ^ 2) / (2 * (ea + eb - 2 * Jx))) _ Jx :=
    (hasDerivAt_const _ (-(xb - xa) ^ 2)).fun_div ((((hasDerivAt_id' _).const_mul 2).const_sub (ea + eb)).const_mul 2) hne
  rw [hder.deriv]
  field_simp
  ring

/-- For point charges, the derivative of q* with respect to the inverse bond length w at w = 0 is q∞·2·kk/(ea + eb), where q∞ = Δ/(ea + eb) is the charge on A at infinite separation. -/
theorem deriv_charge_wrt_inverse_distance_at_dissociation (xa xb ea eb kk : ℝ) (hxa : 0 < xa) (hxb : 0 < xb) (hea : 0 < ea) (heb : 0 < eb)
    (hkk : 0 < kk) (hne : ea + eb - 2 * kk * 0 ≠ 0) :
    deriv (fun w ↦ (xb - xa) / (ea + eb - 2 * kk * w)) 0 = (xb - xa) / (ea + eb) * 2 * kk / (ea + eb) := by
  have hder : HasDerivAt (fun w ↦ (xb - xa) / (ea + eb - 2 * kk * w)) _ 0 :=
    (hasDerivAt_const _ (xb - xa)).fun_div (((hasDerivAt_id' _).const_mul (2 * kk)).const_sub (ea + eb)) (by positivity)
  rw [hder.deriv]
  grind

/-- For point charges, the derivative of E* with respect to the inverse bond length w at w = 0 is −kk·q∞², where q∞ = Δ/(ea + eb) is the charge on A at infinite separation. -/
theorem deriv_energy_wrt_inverse_distance_at_dissociation (xa xb ea eb kk : ℝ) (hxa : 0 < xa) (hxb : 0 < xb) (hea : 0 < ea) (heb : 0 < eb)
    (hkk : 0 < kk) (hne : 2 * (ea + eb - 2 * kk * 0) ≠ 0) :
    deriv (fun w ↦ (-(xb - xa) ^ 2) / (2 * (ea + eb - 2 * kk * w))) 0 = (-kk) * ((xb - xa) / (ea + eb)) ^ 2 := by
  have hder : HasDerivAt (fun w ↦ (-(xb - xa) ^ 2) / (2 * (ea + eb - 2 * kk * w))) _ 0 :=
    (hasDerivAt_const _ (-(xb - xa) ^ 2)).fun_div ((((hasDerivAt_id' _).const_mul (2 * kk)).const_sub (ea + eb)).const_mul 2) (by positivity)
  rw [hder.deriv]
  grind

/-- For separated atoms, the mean energy y(Ia − Yb) of a mixture of the ion pair A⁺B⁻ and the neutral atoms, minus the quadratic energy at charge y, equals S·y(1 − y)/2. Here S = Ia − Ya + Ib − Yb is the sum of the hardnesses. -/
theorem mixture_energy_minus_parabolic_energy (Ia Ib Ya Yb y : ℝ) (hIa : 0 < Ia) (hIb : 0 < Ib) (hYa : 0 < Ya) (hYb : 0 < Yb) :
    y * (Ia - Yb) - ((-((Ib + Yb) / 2 - (Ia + Ya) / 2)) * y + (Ia - Ya + Ib - Yb) * y ^ 2 / 2) = (Ia - Ya + Ib - Yb) * y * (1 - y) / 2 := by
  ring

end ElectronegativityEqualisationInANeutralDiatomic
